import Mathlib

/-!
# Facet geometry of a self-limited Ge diamond grown on a fin

Ge grows on a rectangular Ge fin along [110] on a (001) wafer. The fin has width w and exposed height t, both positive; x runs across the fin from its centre, z upward from the isolation. Static {111} facets start at the fin's top edges and at the feet of its sidewalls; other exposed surfaces advance until they vanish. Nothing nucleates on the isolation, and neighbouring fins do not touch. On the right, the upper facet lies in the plane √2·x + z = t + w/√2 and the lower in √2·x − z = w/√2. The final diamond has greatest width B = w + t/√2 and added cross-section A = (w² + t²)/(2√2). Eliminating w gives a quadratic for t, whose larger root is (√2·B + √(12√2·A − 4B²))/3.
-/

open Real

namespace FacetGeometryOfASelfLimited

/-- The point x = w/2 + t/(2√2), z = t/2, the diamond's right corner, lies on the upper facet plane √2·x + z = t + w/√2. -/
theorem side_corner_lies_on_upper_facet (w t : ℝ) (hw : 0 < w) (ht : 0 < t) :
    √2 * (w / 2 + t / (2 * √2)) + t / 2 = t + w / √2 := by
  grind

/-- The point x = w/2 + t/(2√2), z = t/2 lies on the lower facet plane √2·x − z = w/√2. -/
theorem side_corner_lies_on_lower_facet (w t : ℝ) (hw : 0 < w) (ht : 0 < t) :
    √2 * (w / 2 + t / (2 * √2)) - t / 2 = w / √2 := by
  grind

/-- For the added cross-section A = (w² + t²)/(2√2) and greatest width B = w + t/√2, the expression 12√2·A − 4B² under the square root in the formula for the fin height equals 4(t − w/√2)². -/
theorem height_formula_radicand_is_perfect_square (w t : ℝ) (hw : 0 < w) (ht : 0 < t) :
    12 * √2 * (w ^ 2 + t ^ 2) / (2 * √2) - 4 * (w + t / √2) ^ 2 = 4 * (t - w / √2) ^ 2 := by
  grind

end FacetGeometryOfASelfLimited
